import Mathlib

/-!
# Gated access resistance in the channel-length extraction of a fin transistor

The channel-length method plots a transistor's resistance at vanishing drain voltage against drawn gate length for several overdrives, and reads the extended lines' crossing as length correction and series resistance. For drift transport with constant mobility, the resistance at overdrive u1 (gate voltage minus channel threshold) is taken as

sR + sa/u1 + sb·(sL − sD)/u1.

Here sL is the drawn gate length, sD the drawn minus physical gate length, sR the resistance of contacts and extensions, sa/u1 the resistance of both gated access regions together, and sb/u1 the channel resistance per length. The parameters sR, sa, sb and sD are independent of gate length and overdrive. If the access threshold lies sd below the channel threshold, sa/u1 becomes sa/(u1 + sd). Further, u2 is a second overdrive and sl a length shift. All symbols are positive.
-/

open Real

namespace GatedAccessResistanceInTheChannel

/-- With equal thresholds in channel and access regions, the resistance line extended to the drawn length sD − sa/sb takes the value sR, whatever the overdrive u1. -/
theorem resistance_lines_share_common_point (sa sb sD sR u1 : ℝ) (hsa : 0 < sa) (hsb : 0 < sb) (hsD : 0 < sD) (hsR : 0 < sR)
    (hu1 : 0 < u1) :
    sR + sa / u1 + sb * (sD - sa / sb - sD) / u1 = sR := by
  field_simp
  ring

/-- With equal thresholds, replacing sa by sa + sb·sl and sD by sD + sl leaves the total resistance unchanged at every drawn length and overdrive. -/
theorem resistance_invariant_under_access_and_length_shift (sa sb sD sR sL u1 sl : ℝ) (hsa : 0 < sa) (hsb : 0 < sb) (hsD : 0 < sD) (hsR : 0 < sR)
    (hsL : 0 < sL) (hu1 : 0 < u1) (hsl : 0 < sl) :
    sR + (sa + sb * sl) / u1 + sb * (sL - sD - sl) / u1 = sR + sa / u1 + sb * (sL - sD) / u1 := by
  ring

/-- With the access threshold lower by sd, the line for overdrive u1, extended to the drawn length sD − (sa/sb)·u1·u2/((u1 + sd)(u2 + sd)), takes the value sR + sa·sd/((u1 + sd)(u2 + sd)). -/
theorem first_line_at_crossing_with_lower_access_threshold (sa sb sD sR u1 u2 sd : ℝ) (hsa : 0 < sa) (hsb : 0 < sb) (hsD : 0 < sD) (hsR : 0 < sR)
    (hu1 : 0 < u1) (hu2 : 0 < u2) (hsd : 0 < sd) :
    sR + sa / (u1 + sd) + sb * (sD - sa / sb * u1 * u2 / ((u1 + sd) * (u2 + sd)) - sD) / u1 = sR + sa * sd / ((u1 + sd) * (u2 + sd)) := by
  field_simp
  ring

/-- With the access threshold lower by sd, the line for overdrive u2, extended to the same drawn length sD − (sa/sb)·u1·u2/((u1 + sd)(u2 + sd)), also takes the value sR + sa·sd/((u1 + sd)(u2 + sd)). -/
theorem second_line_at_crossing_with_lower_access_threshold (sa sb sD sR u1 u2 sd : ℝ) (hsa : 0 < sa) (hsb : 0 < sb) (hsD : 0 < sD) (hsR : 0 < sR)
    (hu1 : 0 < u1) (hu2 : 0 < u2) (hsd : 0 < sd) :
    sR + sa / (u2 + sd) + sb * (sD - sa / sb * u1 * u2 / ((u1 + sd) * (u2 + sd)) - sD) / u2 = sR + sa * sd / ((u1 + sd) * (u2 + sd)) := by
  field_simp
  ring

/-- The ratio u1/(u1 + sd) of channel overdrive to access overdrive has the derivative sd/(u1 + sd)² with respect to u1. -/
theorem derivative_of_channel_to_access_overdrive_ratio (u1 sd : ℝ) (hu1 : 0 < u1) (hsd : 0 < sd) :
    deriv (fun u1 ↦ u1 / (u1 + sd)) u1 = sd / (u1 + sd) ^ 2 := by
  have hder : HasDerivAt (fun u1 ↦ u1 / (u1 + sd)) _ u1 :=
    (hasDerivAt_id' _).fun_div ((hasDerivAt_id' _).add_const sd) (by positivity)
  rw [hder.deriv]
  ring

end GatedAccessResistanceInTheChannel
